import Mathlib

/-!
# Concentration ripple in an ideal mixer fed with rectangular vapour pulses

Precursor vapour enters a perfectly mixed volume in rectangular pulses of period T, lasting a fraction d of the period, with feed mole fraction y_p. The gas is ideal; volume, pressure, temperature and total molar inflow are constant; nothing reacts, condenses or adsorbs. The precursor mole fraction y then obeys τ dy/dt = y_in − y, with feed fraction y_in and time constant τ.

Here s = t/τ is the scaled time since the pulse began, u0 = y(0)/y_p, and x = T/τ. A = exp(−dx) and B = exp(−(1 − d)x) are the decay factors during and between pulses. In the periodic state, M = (1 − A)/(1 − AB) and m = BM are y/y_p at the end (maximum) and start (minimum) of a pulse, and the time mean of y/y_p is d. The ripple r is the peak-to-peak swing divided by the mean.
-/

open Real

namespace ConcentrationRippleInAnIdealMixer

/-- The scaled mole fraction u(s) = 1 + (u0 − 1) exp(−s) satisfies du/ds = 1 − u, the precursor balance during a pulse. -/
theorem pulse_on_arc_satisfies_mixer_balance (s u0 : ℝ) (hs : 0 < s) (hu0 : 0 < u0) :
    deriv (fun s ↦ 1 + (u0 - 1) * exp (-s)) s = 1 - (1 + (u0 - 1) * exp (-s)) := by
  have hder : HasDerivAt (fun s ↦ 1 + (u0 - 1) * exp (-s)) _ s :=
    ((hasDerivAt_id' _).fun_neg.exp.const_mul (u0 - 1)).const_add 1
  rw [hder.deriv]
  ring

/-- Starting from the scaled mole fraction m, one pulse and the following pause lead back to m: B(1 − A + Am) = m. -/
theorem pulse_start_value_is_fixed_point_of_period_map (x d A B M m : ℝ) (hx : 0 < x) (hd : 0 < d) (hne : 1 - A * B ≠ 0)
    (eA : A = exp ((-d) * x)) (eB : B = exp ((-(1 - d)) * x))
    (eM : M = (1 - A) / (1 - A * B)) (em : m = B * M) :
    B * (1 - A + A * m) = m := by
  subst em eM eB eA
  grind

/-- In units of y_p, the feed fraction during a pulse minus the periodic value at the start of the pulse is 1 − m = (1 − B)/(1 − AB). -/
theorem gap_between_pulse_height_and_pulse_start_value (x d A B M m : ℝ) (hx : 0 < x) (hd : 0 < d) (hne : 1 - A * B ≠ 0)
    (eA : A = exp ((-d) * x)) (eB : B = exp ((-(1 - d)) * x))
    (eM : M = (1 - A) / (1 - A * B)) (em : m = B * M) :
    1 - m = (1 - B) / (1 - A * B) := by
  subst em eM eB eA
  grind

/-- The swing M − m divided by the mean d equals the ripple expression r = (1 − A)(1 − B)/[d(1 − AB)]. -/
theorem swing_over_mean_equals_ripple_formula (x d A B M m r : ℝ) (hx : 0 < x) (hd : 0 < d) (hne : 1 - A * B ≠ 0)
    (hne1 : d * (1 - A * B) ≠ 0) (eA : A = exp ((-d) * x)) (eB : B = exp ((-(1 - d)) * x))
    (eM : M = (1 - A) / (1 - A * B)) (em : m = B * M)
    (er : r = (1 - A) * (1 - B) / (d * (1 - A * B))) :
    (M - m) / d = r := by
  subst er em eM eB eA
  field_simp

end ConcentrationRippleInAnIdealMixer
